import Mathlib

/-!
# Subgap current of a normal metal–insulator–superconductor junction

A barrier separates a normal electrode (temperature T, Fermi function f, bias V) from a superconductor with fixed gap Δ and level width γΔ. E is energy, I current, G_N the normal-state conductance.

Threshold bound: y = (E−Δ)/Δ, and the BCS density of states is φ(y)/√(2y), with φ(y) = (1+y)/√(1+y/2).

Logarithmic slope: x = E/Δ, b = Δ/kT, v = eV/Δ, and D = f(E−eV)−f(E+eV).

Zero energy: t is a channel's transmission probability, n0 = γ/√(1+γ²) the Dynes density, s2 the Andreev amplitude's squared modulus, and gz = (1−R_ee+R_he)/t the channel's conductance relative to its normal-state value, where R_ee and R_he are the normal and Andreev reflection probabilities.

Thermometer (opaque barrier, γ = 0, kT ≪ eV, kT ≪ Δ−eV): x = kT/Δ, y = eI/(G_N·Δ), and Vf = eV/Δ.
-/

open Real

namespace SubgapCurrentOfANormalMetal

/-- For y > 0, (1 + 3y/4)²(1 + y/2) − (1 + y)² equals 5y²/16 + 9y³/32. This is the polynomial identity obtained by squaring both sides of the bound φ(y) ≤ 1 + 3y/4, clearing the denominator and subtracting. -/
theorem threshold_bound_difference_of_squares (y : ℝ) (hy : 0 < y) :
    (1 + 3 * y / 4) ^ 2 * (1 + y / 2) - (1 + y) ^ 2 = 5 * y ^ 2 / 16 + 9 * y ^ 3 / 32 := by
  ring

/-- For positive x, b and v, the difference of Fermi functions D = sinh(bv)/(cosh(bx) + cosh(bv)) satisfies (∂D/∂v)/(bD) = coth(bv) − D. The left side is the logarithmic derivative of D with respect to bv = eV/kT. -/
theorem fermi_difference_log_derivative_eq_coth_sub_self (x b v D : ℝ) (hx : 0 < x) (hb : 0 < b) (hv : 0 < v)
    (eD : D = sinh (b * v) / (cosh (b * x) + cosh (b * v))) :
    deriv (fun v ↦ sinh (b * v) / (cosh (b * x) + cosh (b * v))) v / (b * D) = 1 / tanh (b * v) - D := by
  subst eD
  have hder : HasDerivAt (fun v ↦ sinh (b * v) / (cosh (b * x) + cosh (b * v))) _ v :=
    ((hasDerivAt_id' _).const_mul b).sinh.fun_div (((hasDerivAt_id' _).const_mul b).cosh.const_add (cosh (b * x))) (by positivity)
  rw [hder.deriv]
  rw [Real.tanh_eq_sinh_div_cosh]
  field_simp

/-- With s2 = (1 − n0)/(1 + n0), the relative channel conductance at zero energy, (1 + s2)(1 − (1 − t)s2)/(1 + (1 − t)s2)², equals gz = 2(2n0 + t(1 − n0))/(2 − t(1 − n0))². Here t and n0 are positive and the denominators are nonzero. -/
theorem zero_energy_conductance_in_terms_of_dynes_density (t n0 gz s2 : ℝ) (ht : 0 < t) (hn0 : 0 < n0) (hne : (2 - t * (1 - n0)) ^ 2 ≠ 0)
    (hne1 : (1 + (1 - t) * s2) ^ 2 ≠ 0)
    (egz : gz = 2 * (2 * n0 + t * (1 - n0)) / (2 - t * (1 - n0)) ^ 2)
    (es2 : s2 = (1 - n0) / (1 + n0)) :
    (1 + s2) * (1 - (1 - t) * s2) / (1 + (1 - t) * s2) ^ 2 = gz := by
  subst es2 egz
  field_simp
  ring

/-- At fixed reduced current y > 0, the reduced voltage Vf = 1 + x·ln(y/√(πx/2)) has the derivative −(1 − Vf)/x − 1/2 with respect to the reduced temperature x > 0. -/
theorem thermometer_voltage_temperature_derivative_at_fixed_current (x y Vf : ℝ) (hx : 0 < x) (hy : 0 < y) (eVf : Vf = 1 + x * log (y / √(π * x / 2))) :
    deriv (fun x ↦ 1 + x * log (y / √(π * x / 2))) x = (-(1 - Vf)) / x - 1 / 2 := by
  subst eVf
  have hder : HasDerivAt (fun x ↦ 1 + x * log (y / √(π * x / 2))) _ x :=
    ((hasDerivAt_id' _).fun_mul (((hasDerivAt_const _ y).fun_div ((((hasDerivAt_id' _).const_mul π).div_const 2).sqrt (by positivity)) (by positivity)).log (by positivity))).const_add 1
  rw [hder.deriv]
  field_simp
  rw [Real.sq_sqrt (by positivity)]
  ring

end SubgapCurrentOfANormalMetal
